import Mathlib

/-!
# Mean electron energy in a stressed gate oxide

Electrons tunnel without energy loss from a single cathode level through a triangular barrier into the conduction band of a gate oxide. The field is uniform and the current steady, and no electrons are trapped or created in the oxide. Beyond the tunnel exit, each transmitted electron loses on average its mean energy divided by a constant heating length, per unit length, to the lattice.

The position x is measured from the cathode interface, and a is the position of the tunnel exit. The force on an electron towards the anode is f, the elementary charge times the field magnitude. The heating length is ell, and Wx is the mean energy at x per transmitted electron, measured from the local conduction edge. The oxide thickness is D, and p is the barrier height as an energy, so the tunnel exit lies at p / f.
-/

open Real

namespace MeanElectronEnergyInAStressed

/-- The mean-energy profile f · ell · (1 − exp(−(x − a)/ell)) is zero at the tunnel exit x = a. -/
theorem mean_energy_zero_at_tunnel_exit (a f ell : ℝ) (ha : 0 < a) (hf : 0 < f) (hell : 0 < ell) :
    f * ell * (1 - exp ((-(a - a)) / ell)) = 0 := by
  norm_num

/-- The mean-energy profile satisfies the energy balance: its derivative with respect to position is the force on the electron minus the mean energy divided by the heating length. -/
theorem mean_energy_profile_satisfies_balance (x a f ell Wx : ℝ) (hx : 0 < x) (ha : 0 < a) (hf : 0 < f) (hell : 0 < ell)
    (eWx : Wx = f * ell * (1 - exp ((-(x - a)) / ell))) :
    deriv (fun x ↦ f * ell * (1 - exp ((-(x - a)) / ell))) x = f - Wx / ell := by
  subst eWx
  have hder : HasDerivAt (fun x ↦ f * ell * (1 - exp ((-(x - a)) / ell))) _ x :=
    ((((hasDerivAt_id' _).sub_const a).fun_neg.div_const ell).exp.const_sub 1).const_mul (f * ell)
  rw [hder.deriv]
  field_simp
  ring

/-- At fixed force, barrier height and heating length, the derivative of the mean arrival energy at the anode with respect to oxide thickness is the force times exp(−(D − p/f)/ell). -/
theorem deriv_arrival_energy_wrt_thickness (f ell D p : ℝ) (hf : 0 < f) (hell : 0 < ell) (hD : 0 < D) (hp : 0 < p) :
    deriv (fun D ↦ f * ell * (1 - exp ((-(D - p / f)) / ell))) D = f * exp ((-(D - p / f)) / ell) := by
  have hder : HasDerivAt (fun D ↦ f * ell * (1 - exp ((-(D - p / f)) / ell))) _ D :=
    ((((hasDerivAt_id' _).sub_const (p / f)).fun_neg.div_const ell).exp.const_sub 1).const_mul (f * ell)
  rw [hder.deriv]
  field_simp

end MeanElectronEnergyInAStressed
